import Mathlib

/-!
# Kiessig fringes: visible count and true order of the maxima

X-rays of wavelength λ strike a homogeneous, non-absorbing film of thickness d on a substrate with a larger critical angle; the interfaces are sharp. At small grazing angles, the reflectivity maxima (where it touches its upper envelope) are taken to obey θ_m² = θ_c² + A·m², with integer order m, the film's critical angle θ_c and A = λ²/(4d²). Orders below the substrate's critical angle are hidden by total reflection. If p orders are hidden, the j-th visible maximum has order m = j + p and lies at the angle θ_j.

In the theorems, t0 is the squared critical angle θ_c², AA is the coefficient A = λ²/(4d²), pp is the number p of hidden orders, and j is the count of a visible maximum. All four are treated as positive real numbers.
-/

open Real

namespace KiessigFringesVisibleCountAndTrue

/-- The squared angle θ_c² + A(j + p)² of the j-th visible maximum equals the constant θ_c² + Ap², plus the linear term 2Apj, plus the quadratic term Aj². -/
theorem squared_fringe_angle_expanded_in_visible_count (j AA pp t0 : ℝ) (hj : 0 < j) (hAA : 0 < AA) (hpp : 0 < pp) (ht0 : 0 < t0) :
    t0 + AA * (j + pp) ^ 2 = t0 + AA * pp ^ 2 + 2 * AA * pp * j + AA * j ^ 2 := by
  ring

/-- The difference A(j + 1 + p)² − A(j + p)² between the squared angles of consecutive visible maxima, written with their common term θ_c² cancelled, equals A(2j + 2p + 1). -/
theorem difference_of_consecutive_squared_fringe_angles (j AA pp : ℝ) (hj : 0 < j) (hAA : 0 < AA) (hpp : 0 < pp) :
    AA * (j + 1 + pp) ^ 2 - AA * (j + pp) ^ 2 = AA * (2 * j + 2 * pp + 1) := by
  ring

end KiessigFringesVisibleCountAndTrue
